import Mathlib

/-!
# HCl etching of silicon in hydrogen: adsorption equilibrium and steady-state chlorine balance

HCl in H₂ etches silicon through three mass-action steps on randomly occupied sites (* is vacant): (1) H₂ + 2* ⇌ 2H*, (2) HCl + 2* ⇌ H* + Cl*, (3) Si + 2Cl* → SiCl₂ + 2*. A1 and A2 are the equilibrium constants of steps 1 and 2; p and q are the HCl and H₂ partial pressures. With both steps equilibrated, sV, sH, sC are the vacant, H and Cl coverages, aS = sH/sV and bS = sC/sV.

In steady state without equilibration, the H-to-vacant and Cl-to-vacant coverage ratios are aS·ξ and bS·etaS, and wS = ξ/etaS. With reverse rate constants k₋₁, k₋₂ and step 3's rate constant k_d, ea = (k_d/k₋₁)(bS/aS)² and eb = (2k_d/k₋₂)(bS/aS). The chlorine balance (step 2's net rate is twice step 3's) then reads wS·etaS² + eb·etaS² = 1.
-/

open Real

namespace HclEtchingOfSiliconInHydrogen

/-- For positive equilibrium constants and pressures, with aS = √(A1·q) and bS = A2·p/aS, the coverages sV = 1/(1 + aS + bS), sH = aS·sV and sC = bS·sV satisfy the equilibrium condition of dissociative HCl adsorption, sH·sC = A2·p·sV². -/
theorem coverages_satisfy_hcl_adsorption_equilibrium (A1 A2 p q aS bS sV sC sH : ℝ) (hA1 : 0 < A1) (hA2 : 0 < A2) (hp : 0 < p) (hq : 0 < q)
    (eaS : aS = √(A1 * q)) (ebS : bS = A2 * p / aS) (esV : sV = 1 / (1 + aS + bS))
    (esC : sC = bS * sV) (esH : sH = aS * sV) :
    sH * sC = A2 * p * sV ^ 2 := by
  subst esH esC esV ebS eaS
  field_simp

/-- For positive ea and eb, the values wS = (1 + √(1 + 4(ea + eb)))/2 and etaS = 1/√(wS + eb) satisfy the scaled steady-state chlorine balance wS·etaS² + eb·etaS² = 1. -/
theorem closed_form_satisfies_steady_state_chlorine_balance (ea eb wS etaS : ℝ) (hea : 0 < ea) (heb : 0 < eb)
    (ewS : wS = (1 + √(1 + 4 * (ea + eb))) / 2) (eetaS : etaS = 1 / √(wS + eb)) :
    wS * etaS ^ 2 + eb * etaS ^ 2 = 1 := by
  subst eetaS ewS
  field_simp
  rw [Real.sq_sqrt (by positivity)]
  ring

end HclEtchingOfSiliconInHydrogen
